import Mathlib

/-!
# Hole charge of a silicon pMOS: slopes in hole density and band bending

A silicon pMOS has a uniformly doped n-well with fully ionised donors. The holes obey Boltzmann statistics and form a thin sheet at the surface, above a depletion layer free of electrons. The band bending, called z or y, is the electrostatic potential of the neutral well minus that at the surface. The hole charge per area, divided by the insulator capacitance per area C, is written in two ways: k(√(z + ts) − √z) from the Poisson equation, with a small exponential term dropped, and w − y − k√y from the voltage balance between well and gate. Here s is the surface hole density over the donor density N, t is the thermal voltage, and k = √(2eεN)/C is the body factor, with the elementary charge e and the permittivity ε of silicon. The voltage w is the well potential minus the gate potential, less the value of this difference at flat band.
-/

open Real

namespace HoleChargeOfASiliconPmos

/-- At fixed band bending z, the derivative of the hole charge over the insulator capacitance with respect to the relative surface hole density s, taken at s = 0, is kt/(2√z). -/
theorem hole_charge_slope_at_zero_hole_density (z t k : ℝ) (hz : 0 < z) (ht : 0 < t) (hk : 0 < k) :
    deriv (fun s ↦ k * (√(z + t * s) - √z)) 0 = k * t / (2 * √z) := by
  have hder : HasDerivAt (fun s ↦ k * (√(z + t * s) - √z)) _ 0 :=
    (((((hasDerivAt_id' _).const_mul t).const_add z).sqrt (by positivity)).sub_const (√z)).const_mul k
  rw [hder.deriv]
  ring

/-- At fixed gate and well potentials, the derivative of the hole charge over the insulator capacitance with respect to the band bending y is −(1 + k/(2√y)). -/
theorem hole_charge_slope_in_band_bending (y k w : ℝ) (hy : 0 < y) (hk : 0 < k) (hw : 0 < w) :
    deriv (fun y ↦ w - y - k * √y) y = -(1 + k / (2 * √y)) := by
  have hder : HasDerivAt (fun y ↦ w - y - k * √y) _ y :=
    ((hasDerivAt_id' _).const_sub w).fun_sub (((hasDerivAt_id' _).sqrt (by positivity)).const_mul k)
  rw [hder.deriv]
  ring

end HoleChargeOfASiliconPmos
